import Mathlib

/-!
# Trough Concentration and Angular Restriction for Solar Cells

A lossless optic sends light from a uniform solar disc onto a flat cell with purely radiative recombination. s is the sine of the sun's half-angle, and Cc is the ratio of aperture area to cell area.

For a linear trough, n is the refractive index at the cell and p is the component along the trough of the ray vector, whose length is the refractive index.

Per unit étendue, the cell absorbs the photon flux Ps from directions filled by the sun and P0 from the surroundings, and emits P. r1 and r2 are the sunlit fractions of the emission étendue in two devices. X is (Ps − P0)/P0 in open_circuit_emission_ratio_difference. In concentration_restriction_current_equivalence, X is Ps − P0, Y is P − P0, and the cell is in air.
-/

open Real

namespace TroughConcentrationAndAngularRestrictionFor

/-- The upper bound on the squared concentration of a trough for rays with component p, minus its value at p = 0, equals p²(n² − s²)/(s²(s² − p²)). -/
theorem trough_slice_bound_difference (n s p : ℝ) (hn : 0 < n) (hs : 0 < s) (hne : s ^ 2 - p ^ 2 ≠ 0)
    (hne1 : s ^ 2 * (s ^ 2 - p ^ 2) ≠ 0) :
    (n ^ 2 - p ^ 2) / (s ^ 2 - p ^ 2) - n ^ 2 / s ^ 2 = p ^ 2 * (n ^ 2 - s ^ 2) / (s ^ 2 * (s ^ 2 - p ^ 2)) := by
  field_simp
  ring

/-- The ratio r2/r1 of the sunlit fractions, minus the ratio of the photon fluxes the two devices emit per unit étendue at open circuit, equals (r2 − r1)/(r1(1 + r1 X)). -/
theorem open_circuit_emission_ratio_difference (r1 r2 X : ℝ) (hr1 : 0 < r1) (hr2 : 0 < r2) (hX : 0 < X) :
    r2 / r1 - (1 + r2 * X) / (1 + r1 * X) = (r2 - r1) / (r1 * (1 + r1 * X)) := by
  field_simp
  ring

/-- For given X and Y, a cell under concentration Cc that emits into the full hemisphere has the same net photon current per unit of incident solar étendue as an unconcentrated cell whose emission étendue is reduced by the factor Cc. -/
theorem concentration_restriction_current_equivalence (s X Y Cc : ℝ) (hs : 0 < s) (hX : 0 < X) (hY : 0 < Y) (hCc : 0 < Cc) :
    (Cc * s ^ 2 * X - Y) / (Cc * s ^ 2) = (s ^ 2 * X - Y / Cc) / s ^ 2 := by
  field_simp

end TroughConcentrationAndAngularRestrictionFor
